import Mathlib

/-!
# Metal yields and surface composition in atomic layer etching of a mixed-metal nitride

A homogeneous nitride film of metals A and B is etched in identical cycles, each with the same ion dose. Every metal atom removed from the surface layer is replaced by one from the bulk. Nitrogen does not limit the removal, and all fractions count metal atoms only.

x is the bulk fraction of A, and s is the surface fraction of A at the start of a cycle. YA and YB are the elemental yields: metal atoms removed per incident ion from surfaces whose metal is entirely A or entirely B. They do not depend on composition, and each metal's removal per ion is its elemental yield times its surface fraction. Ysym = 1/(x/YA + (1 − x)/YB) is the steady-state total metal yield, xsym = x·Ysym/YA is the steady-state surface fraction of A, and Dsym = (1 − x)·YA + x·YB.
-/

open Real

namespace MetalYieldsAndSurfaceCompositionIn

/-- At the steady surface fraction of A, the mean of the elemental yields weighted by the surface fractions equals the steady total yield. -/
theorem yield_at_steady_surface_fraction_eq_steady_yield (x YA YB Ysym xsym : ℝ) (hx : 0 < x) (hYA : 0 < YA) (hYB : 0 < YB)
    (hne : x / YA + (1 - x) / YB ≠ 0) (eYsym : Ysym = 1 / (x / YA + (1 - x) / YB))
    (exsym : xsym = x * Ysym / YA) :
    xsym * YA + (1 - xsym) * YB = Ysym := by
  subst exsym eYsym
  grind

/-- The steady total yield equals the product of the two elemental yields divided by Dsym, the sum in which each yield is weighted by the bulk fraction of the other metal. -/
theorem steady_yield_eq_product_div_weighted_sum (x YA YB Dsym Ysym : ℝ) (hx : 0 < x) (hYA : 0 < YA) (hYB : 0 < YB)
    (hne : x / YA + (1 - x) / YB ≠ 0) (hne1 : Dsym ≠ 0)
    (eDsym : Dsym = (1 - x) * YA + x * YB) (eYsym : Ysym = 1 / (x / YA + (1 - x) / YB)) :
    Ysym = YA * YB / Dsym := by
  subst eYsym eDsym
  field_simp
  ring

/-- The steady surface fraction of A minus its bulk fraction equals x(1 − x)(YB − YA)/Dsym. -/
theorem steady_surface_fraction_sub_bulk_fraction (x YA YB Dsym Ysym xsym : ℝ) (hx : 0 < x) (hYA : 0 < YA) (hYB : 0 < YB)
    (hne : x / YA + (1 - x) / YB ≠ 0) (hne1 : Dsym ≠ 0)
    (eDsym : Dsym = (1 - x) * YA + x * YB) (eYsym : Ysym = 1 / (x / YA + (1 - x) / YB))
    (exsym : xsym = x * Ysym / YA) :
    xsym - x = x * (1 - x) * (YB - YA) / Dsym := by
  subst exsym eYsym eDsym
  grind

/-- The total yield of a surface with the bulk composition minus the steady total yield equals x(1 − x)(YA − YB)²/Dsym. -/
theorem fresh_surface_yield_sub_steady_yield (x YA YB Dsym Ysym : ℝ) (hx : 0 < x) (hYA : 0 < YA) (hYB : 0 < YB)
    (hne : x / YA + (1 - x) / YB ≠ 0) (hne1 : Dsym ≠ 0)
    (eDsym : Dsym = (1 - x) * YA + x * YB) (eYsym : Ysym = 1 / (x / YA + (1 - x) / YB)) :
    x * YA + (1 - x) * YB - Ysym = x * (1 - x) * (YA - YB) ^ 2 / Dsym := by
  subst eYsym eDsym
  grind

end MetalYieldsAndSurfaceCompositionIn
